import Mathlib

/-!
# Surface energy and strain relief of a Ge pyramid on Si(001)

A square Ge pyramid with four {105} facets and base side a stands on a coherently strained Ge wetting layer on Si(001). Relative to the same amount of Ge in the flat strained layer, its energy is p·a² − wr·a³/30. Here wr is the elastic energy released per unit island volume, and p = (√26/5)·γ₁₀₅ − gg is the change in surface energy per unit base area, with p > 0 (a surface cost). The surface energies per unit of actual surface area are γ₁₀₅ for the facets and gg for the (001) surface. Surface energies and wr are taken as independent of island size; edge energies and changes in the wetting energy are neglected. By the definition of p, the ratio γ₁₀₅/gg equals (5/√26)·(1 + p/gg).
-/

open Real

namespace SurfaceEnergyAndStrainReliefOf

/-- At the base side 20p/wr, the surface energy cost and the elastic energy released have the same derivative with respect to the base side. -/
theorem surface_cost_and_strain_relief_slopes_equal (p wr : ℝ) (hp : 0 < p) (hwr : 0 < wr) :
    deriv (fun a ↦ p * a ^ 2) (20 * p / wr) = deriv (fun a ↦ wr * a ^ 3 / 30) (20 * p / wr) := by
  have hder1 : HasDerivAt (fun a ↦ p * a ^ 2) _ (20 * p / wr) :=
    ((hasDerivAt_id' _).fun_pow 2).const_mul p
  have hder2 : HasDerivAt (fun a ↦ wr * a ^ 3 / 30) _ (20 * p / wr) :=
    (((hasDerivAt_id' _).fun_pow 3).const_mul wr).div_const 30
  rw [hder1.deriv, hder2.deriv]
  grind

/-- At the base side 20p/wr, the energy of the pyramid relative to the flat strained layer is 400p³/(3wr²). -/
theorem pyramid_energy_at_stationary_base_side (p wr : ℝ) (hp : 0 < p) (hwr : 0 < wr) :
    p * (20 * p / wr) ^ 2 - wr * (20 * p / wr) ^ 3 / 30 = 400 * p ^ 3 / (3 * wr ^ 2) := by
  field_simp
  ring

/-- The derivative of the ratio of facet to (001) surface energy with respect to p, at fixed gg, is 5/(√26·gg). -/
theorem deriv_surface_energy_ratio_wrt_surface_term (p gg : ℝ) (hp : 0 < p) (hgg : 0 < gg) :
    deriv (fun p ↦ 5 / √26 * (1 + p / gg)) p = 5 / (√26 * gg) := by
  have hder : HasDerivAt (fun p ↦ 5 / √26 * (1 + p / gg)) _ p :=
    (((hasDerivAt_id' _).div_const gg).const_add 1).const_mul (5 / √26)
  rw [hder.deriv]
  ring

/-- The derivative of the ratio of facet to (001) surface energy with respect to gg, at fixed p, is −5p/(√26·gg²). -/
theorem deriv_surface_energy_ratio_wrt_001_energy (p gg : ℝ) (hp : 0 < p) (hgg : 0 < gg) :
    deriv (fun gg ↦ 5 / √26 * (1 + p / gg)) gg = (-5) * p / (√26 * gg ^ 2) := by
  have hder : HasDerivAt (fun gg ↦ 5 / √26 * (1 + p / gg)) _ gg :=
    (((hasDerivAt_const _ p).fun_div (hasDerivAt_id' _) (by positivity)).const_add 1).const_mul (5 / √26)
  rw [hder.deriv]
  ring

end SurfaceEnergyAndStrainReliefOf
